import Mathlib

/-!
# Azimuthal field and threshold coupling ratio in a split-hole memory cell

An infinitely long cylindrical hole of radius a contains a uniform, charge-free dielectric. Zero-width slits divide its wall into gate 1 (0 < th < π, potential V₁) and gate 2 (−π < th < 0, potential V₂); th is the polar angle and dv = V₁ − V₂. At distance r from the axis, Laplace's equation gives the potential, taken as given here,

ψ = (V₁ + V₂)/2 + (dv/π)·arctan(2ar·sin th/(a² − r²)).

In the field theorem, p is r and Ds = (a² − p²)² + 4a²p²·sin² th. In the coupling theorem, p is instead the scaled radius r/a. At the middle of side 1 (th = π/2), ψ = (1 − w)V₁ + wV₂ with w = 1/2 − (2/π)·arctan(r/a). The threshold, the V₁ at which ψ there reaches a fixed value, rises by κ = w/(1 − w) per unit decrease of V₂.
-/

open Real

namespace AzimuthalFieldAndThresholdCouplingRatio

/-- For dv > 0 and a radius p > 0 different from the hole radius a, the azimuthal field −(1/p)·∂ψ/∂th, computed from the non-constant part of the potential, equals −(2·dv·a/π)·(a² − p²)·cos th / Ds. -/
theorem azimuthal_field_from_potential (p a dv th Ds : ℝ) (hp : 0 < p) (ha : 0 < a) (hdv : 0 < dv) (hne : a ^ 2 - p ^ 2 ≠ 0)
    (hne1 : Ds ≠ 0) (eDs : Ds = (a ^ 2 - p ^ 2) ^ 2 + 4 * a ^ 2 * p ^ 2 * (sin th) ^ 2) :
    (-deriv (fun th ↦ dv / π * arctan (2 * a * p * sin th / (a ^ 2 - p ^ 2))) th) / p = (-2) * dv * a / π * (a ^ 2 - p ^ 2) * cos th / Ds := by
  subst eDs
  have hder : HasDerivAt (fun th ↦ dv / π * arctan (2 * a * p * sin th / (a ^ 2 - p ^ 2))) _ th :=
    (((hasDerivAt_id' _).sin.const_mul (2 * a * p)).div_const (a ^ 2 - p ^ 2)).arctan.const_mul (dv / π)
  rw [hder.deriv]
  field_simp
  ring

/-- At scaled radius p > 0, the ratio κ of the opposite gate's weight 1/2 − (2/π)·arctan p to the own gate's weight 1/2 + (2/π)·arctan p equals (π − 4·arctan p)/(π + 4·arctan p). -/
theorem threshold_coupling_ratio_closed_form (p : ℝ) (hp : 0 < p) :
    (1 / 2 - 2 / π * arctan p) / (1 / 2 + 2 / π * arctan p) = (π - 4 * arctan p) / (π + 4 * arctan p) := by
  field_simp
  ring

end AzimuthalFieldAndThresholdCouplingRatio
